import Mathlib

/-!
# Crack balance in a cleaved flake and site occupancy on its faces

A wedge lifts an elastic flake of width w and thickness t from a rigid block by the deflection d, at distance L from the crack front. The flake is a beam clamped at the front, with small slopes and bending energy Y·w·t³·d²/(8L³). Y is the effective modulus: Young's modulus for a stress-free width, or that modulus divided by 1 − ν² for zero strain across the width (ν is Poisson's ratio). kb is the bending stiffness of one arm. In the double cantilever, two such arms are pulled apart by constant forces of magnitude P, and Pot is their elastic energy plus the potential energy of the loads. At balance, half the energy release rate equals the surface energy per area of one face. For adsorption on independent sites, each empty or holding one molecule, z is the statistical weight of a filled site relative to an empty one.
-/

open Real

namespace CrackBalanceInACleavedFlake

/-- At fixed deflection d, half the energy release rate of the wedged flake is 3Y·t³·d²/(16L⁴). -/
theorem half_energy_release_rate_of_wedged_flake (Y w t d L : ℝ) (hY : 0 < Y) (hw : 0 < w) (ht : 0 < t) (hd : 0 < d) (hL : 0 < L) :
    (-deriv (fun L ↦ Y * w * t ^ 3 * d ^ 2 / (8 * L ^ 3)) L) / (2 * w) = 3 * Y * t ^ 3 * d ^ 2 / (16 * L ^ 4) := by
  have hder : HasDerivAt (fun L ↦ Y * w * t ^ 3 * d ^ 2 / (8 * L ^ 3)) _ L :=
    (hasDerivAt_const _ (Y * w * t ^ 3 * d ^ 2)).fun_div (((hasDerivAt_id' _).fun_pow 3).const_mul 8) (by positivity)
  rw [hder.deriv]
  field_simp
  ring

/-- The derivative of the bending energy of one arm with respect to its deflection d is kb·d, with the stiffness kb = Y·w·t³/(4L³). -/
theorem deriv_bending_energy_eq_stiffness_mul_deflection (Y w t d L kb : ℝ) (hY : 0 < Y) (hw : 0 < w) (ht : 0 < t) (hd : 0 < d) (hL : 0 < L)
    (ekb : kb = Y * w * t ^ 3 / (4 * L ^ 3)) :
    deriv (fun d ↦ Y * w * t ^ 3 * d ^ 2 / (8 * L ^ 3)) d = kb * d := by
  subst ekb
  have hder : HasDerivAt (fun d ↦ Y * w * t ^ 3 * d ^ 2 / (8 * L ^ 3)) _ d :=
    (((hasDerivAt_id' _).fun_pow 2).const_mul (Y * w * t ^ 3)).div_const (8 * L ^ 3)
  rw [hder.deriv]
  ring

/-- For two arms of stiffness kb = Y·w·t³/(4L³) under constant forces P, the elastic energy and load potential add up to −4P²L³/(Y·w·t³). -/
theorem double_cantilever_potential_at_constant_force (Y w t L P kb Pot : ℝ) (hY : 0 < Y) (hw : 0 < w) (ht : 0 < t) (hL : 0 < L) (hP : 0 < P)
    (ekb : kb = Y * w * t ^ 3 / (4 * L ^ 3))
    (ePot : Pot = 2 * (P ^ 2 / (2 * kb) - P ^ 2 / kb)) :
    Pot = (-4) * P ^ 2 * L ^ 3 / (Y * w * t ^ 3) := by
  subst ePot ekb
  field_simp
  ring

/-- At constant force P, half the energy release rate of the double cantilever is 6P²L²/(Y·w²·t³). -/
theorem half_energy_release_rate_of_double_cantilever (Y w t L P : ℝ) (hY : 0 < Y) (hw : 0 < w) (ht : 0 < t) (hL : 0 < L) (hP : 0 < P) :
    (-deriv (fun L ↦ 2 * (P ^ 2 / (2 * (Y * w * t ^ 3 / (4 * L ^ 3))) - P ^ 2 / (Y * w * t ^ 3 / (4 * L ^ 3)))) L) / (2 * w) = 6 * P ^ 2 * L ^ 2 / (Y * w ^ 2 * t ^ 3) := by
  have hder : HasDerivAt (fun L ↦ 2 * (P ^ 2 / (2 * (Y * w * t ^ 3 / (4 * L ^ 3))) - P ^ 2 / (Y * w * t ^ 3 / (4 * L ^ 3)))) _ L :=
    (((hasDerivAt_const _ (P ^ 2)).fun_div (((hasDerivAt_const _ (Y * w * t ^ 3)).fun_div (((hasDerivAt_id' _).fun_pow 3).const_mul 4) (by positivity)).const_mul 2) (by positivity)).fun_sub ((hasDerivAt_const _ (P ^ 2)).fun_div ((hasDerivAt_const _ (Y * w * t ^ 3)).fun_div (((hasDerivAt_id' _).fun_pow 3).const_mul 4) (by positivity)) (by positivity))).const_mul 2
  rw [hder.deriv]
  field_simp
  ring

/-- With the force kb·d inserted for P, the double-cantilever expression 6P²L²/(Y·w²·t³) is twice the wedge expression 3Y·t³·d²/(16L⁴). -/
theorem double_cantilever_expression_eq_twice_wedge_expression (Y w t d L kb : ℝ) (hY : 0 < Y) (hw : 0 < w) (ht : 0 < t) (hd : 0 < d) (hL : 0 < L)
    (ekb : kb = Y * w * t ^ 3 / (4 * L ^ 3)) :
    6 * (kb * d) ^ 2 * L ^ 2 / (Y * w ^ 2 * t ^ 3) = 2 * 3 * Y * t ^ 3 * d ^ 2 / (16 * L ^ 4) := by
  subst ekb
  field_simp
  ring

/-- Multiplying z by the derivative of ln(1 + z) with respect to z gives the occupancy z/(1 + z) of an adsorption site. -/
theorem site_occupancy_from_log_partition_function (z : ℝ) (hz : 0 < z) :
    z * deriv (fun z ↦ log (1 + z)) z = z / (1 + z) := by
  have hder : HasDerivAt (fun z ↦ log (1 + z)) _ z :=
    ((hasDerivAt_id' _).const_add 1).log (by positivity)
  rw [hder.deriv]
  ring

end CrackBalanceInACleavedFlake
